import Mathlib

/-!
# Potential modes in the interlayer of a double-gate channel

A semiconductor sheet lies between two equipotential gates, separated from each by an interlayer and an outer film. Permittivities are constant within each layer, and the charge does not respond to the potential. Deviations from the potential that is uniform along the channel split into modes Y(y)·exp(±kx), with x along the channel, y across it and 1/k the decay length.

In the interlayer, e1 is the relative permittivity and z the distance from its inner face, where Y = ya and the scaled flux W = −(e1/k)·dY/dz equals wa. For the gate condition, tau = tan(k·t₁) and A = ε₂/tan(k·t₂), with t₁ the interlayer thickness and t₂, ε₂ the thickness and relative permittivity of the outer film. A is the ratio W/Y required at the outer film's inner face; e1·(A − e1·tau)/(e1 + A·tau) is the ratio required at the semiconductor surface.
-/

open Real

namespace PotentialModesInTheInterlayerOf

/-- In the interlayer, the derivative of the mode profile Y with respect to the distance z is −k/e1 times the scaled flux W. -/
theorem deriv_mode_profile_eq_scaled_flux (e1 k z ya wa : ℝ) (he1 : 0 < e1) (hk : 0 < k) (hz : 0 < z) (hya : 0 < ya) (hwa : 0 < wa) :
    deriv (fun z ↦ ya * cos (k * z) - wa * sin (k * z) / e1) z = (-k) * (e1 * ya * sin (k * z) + wa * cos (k * z)) / e1 := by
  have hder : HasDerivAt (fun z ↦ ya * cos (k * z) - wa * sin (k * z) / e1) _ z :=
    (((hasDerivAt_id' _).const_mul k).cos.const_mul ya).fun_sub ((((hasDerivAt_id' _).const_mul k).sin.const_mul wa).div_const e1)
  rw [hder.deriv]
  field_simp
  ring

/-- In the interlayer, the derivative of the scaled flux W with respect to the distance z is k·e1 times the mode profile Y. -/
theorem deriv_scaled_flux_eq_mode_profile (e1 k z ya wa : ℝ) (he1 : 0 < e1) (hk : 0 < k) (hz : 0 < z) (hya : 0 < ya) (hwa : 0 < wa) :
    deriv (fun z ↦ e1 * ya * sin (k * z) + wa * cos (k * z)) z = k * e1 * (ya * cos (k * z) - wa * sin (k * z) / e1) := by
  have hder : HasDerivAt (fun z ↦ e1 * ya * sin (k * z) + wa * cos (k * z)) _ z :=
    (((hasDerivAt_id' _).const_mul k).sin.const_mul (e1 * ya)).fun_add (((hasDerivAt_id' _).const_mul k).cos.const_mul wa)
  rw [hder.deriv]
  field_simp
  ring

/-- The derivative of the required ratio W/Y at the semiconductor surface with respect to A, at fixed tau, is e1²·(1 + tau²)/(e1 + A·tau)². -/
theorem deriv_surface_ratio_wrt_outer_film_ratio (e1 A tau : ℝ) (he1 : 0 < e1) (hA : 0 < A) (htau : 0 < tau) :
    deriv (fun A ↦ e1 * (A - e1 * tau) / (e1 + A * tau)) A = e1 ^ 2 * (1 + tau ^ 2) / (e1 + A * tau) ^ 2 := by
  have hder : HasDerivAt (fun A ↦ e1 * (A - e1 * tau) / (e1 + A * tau)) _ A :=
    (((hasDerivAt_id' _).sub_const (e1 * tau)).const_mul e1).fun_div (((hasDerivAt_id' _).mul_const tau).const_add e1) (by positivity)
  rw [hder.deriv]
  ring

/-- The derivative of the required ratio W/Y at the semiconductor surface with respect to tau, at fixed A, is −e1·(e1² + A²)/(e1 + A·tau)². -/
theorem deriv_surface_ratio_wrt_interlayer_tangent (e1 A tau : ℝ) (he1 : 0 < e1) (hA : 0 < A) (htau : 0 < tau) :
    deriv (fun tau ↦ e1 * (A - e1 * tau) / (e1 + A * tau)) tau = (-e1) * (e1 ^ 2 + A ^ 2) / (e1 + A * tau) ^ 2 := by
  have hder : HasDerivAt (fun tau ↦ e1 * (A - e1 * tau) / (e1 + A * tau)) _ tau :=
    ((((hasDerivAt_id' _).const_mul e1).const_sub A).const_mul e1).fun_div (((hasDerivAt_id' _).const_mul A).const_add e1) (by positivity)
  rw [hder.deriv]
  ring

end PotentialModesInTheInterlayerOf
